import Mathlib

/-!
# Charging and ripple penalties in pulse plating of copper

Rectangular current pulses plate copper at fixed duty cycle and mean current. The charging penalty is the share of the pulse charge that does not deposit copper during the on-time. The ripple penalty is the fall of the surface concentration of copper ions during the on-time, divided by the bulk concentration. The model takes the charging penalty as inversely proportional to the pulse period and the ripple penalty as proportional to its square root. The total penalty is their sum.

In deriv_total_penalty, z is the period, x is the charging time of the double layer divided by the duty cycle, and y is the ripple penalty divided by √z. In total_penalty_sub_eq_square_mul, x is the cube root of the charging penalty and y the cube root of half the ripple penalty. In short_sub_long_period_penalty, s² is the factor by which the optimal period is divided or multiplied.
-/

open Real

namespace ChargingAndRipplePenaltiesInPulse

/-- The derivative of the total penalty x/z + y√z with respect to the period z is y/(2z²) times the difference between z^(3/2) and 2x/y. -/
theorem deriv_total_penalty (x y z : ℝ) (hx : 0 < x) (hy : 0 < y) (hz : 0 < z) :
    deriv (fun z ↦ x / z + y * √z) z = y / (2 * z ^ 2) * ((√z) ^ 3 - 2 * x / y) := by
  have hder : HasDerivAt (fun z ↦ x / z + y * √z) _ z :=
    ((hasDerivAt_const _ x).fun_div (hasDerivAt_id' _) (by positivity)).fun_add (((hasDerivAt_id' _).sqrt (by positivity)).const_mul y)
  rw [hder.deriv]
  grind

/-- The total penalty x³ + 2y³ exceeds 3xy² by exactly (x − y)²(x + 2y). -/
theorem total_penalty_sub_eq_square_mul (x y : ℝ) (hx : 0 < x) (hy : 0 < y) :
    x ^ 3 + 2 * y ^ 3 - 3 * x * y ^ 2 = (x - y) ^ 2 * (x + 2 * y) := by
  ring

/-- The total penalty at the optimal period divided by s², minus that at the optimal period multiplied by s², equals (s − 1)³(s + 1)/(3s²) in units of the minimum penalty. -/
theorem short_sub_long_period_penalty (s : ℝ) (hs : 0 < s) :
    (s ^ 2 + 2 / s - 1 / s ^ 2 - 2 * s) / 3 = (s - 1) ^ 3 * (s + 1) / (3 * s ^ 2) := by
  field_simp
  ring

end ChargingAndRipplePenaltiesInPulse
